import Mathlib

/-!
# A bead dragged through a liquid by a harmonic optical trap

A bead moves in one dimension, overdamped, in the trap potential U = ½k(x − λ)², with zero-mean thermal noise ξ: γ dx/dt = −∂U/∂x + ξ. It is in equilibrium at t = 0, and the trap centre is then dragged as λ = vt. The work done on the bead is dW = (∂U/∂λ) dλ and the heat given to the bath is dQ = −(∂U/∂x) dx, with midpoint (Stratonovich) products. The displacement y = x − vt obeys dy/dt = −(k/γ)y − v + ξ/γ.

In the theorems, ks is the trap stiffness k, xs the bead position x, ls the trap centre λ, and dxs and dls are finite increments of x and λ. Further, gs is the friction coefficient γ, vs the pulling speed v, and ts the time t; ks, gs, vs and ts are positive.
-/

open Real

namespace ABeadDraggedThroughALiquid

/-- When the bead moves by dx and the trap centre by dλ, the change in U equals exactly the work −k·y·dλ minus the heat −k·y·dx. Here y = x + dx/2 − λ − dλ/2 is the bead's displacement from the trap centre at the midpoint of the step. -/
theorem trap_energy_change_eq_midpoint_work_sub_heat (ks xs ls dxs dls : ℝ) (hks : 0 < ks) :
    ks * (xs + dxs - ls - dls) ^ 2 / 2 - ks * (xs - ls) ^ 2 / 2 = (-ks) * (xs + dxs / 2 - ls - dls / 2) * dls - (-ks) * (xs + dxs / 2 - ls - dls / 2) * dxs := by
  ring

/-- The expression for the mean displacement, m(t) = −v(γ/k)(1 − exp(−kt/γ)), satisfies the equation of motion without its noise term, dm/dt = −(k/γ)m − v. -/
theorem mean_displacement_solves_noise_free_equation (ts gs ks vs : ℝ) (hts : 0 < ts) (hgs : 0 < gs) (hks : 0 < ks) (hvs : 0 < vs) :
    deriv (fun ts ↦ (-vs) * (gs / ks) * (1 - exp ((-ts) * ks / gs))) ts = (-(ks / gs)) * ((-vs) * (gs / ks) * (1 - exp ((-ts) * ks / gs))) - vs := by
  have hder : HasDerivAt (fun ts ↦ (-vs) * (gs / ks) * (1 - exp ((-ts) * ks / gs))) _ ts :=
    ((((hasDerivAt_id' _).fun_neg.mul_const ks).div_const gs).exp.const_sub 1).const_mul ((-vs) * (gs / ks))
  rw [hder.deriv]
  field_simp
  ring

/-- At fixed bead position x, the derivative of the trap potential ½k(x − λ)² with respect to the trap centre λ is −k(x − λ). -/
theorem trap_potential_deriv_wrt_centre (ks xs ls : ℝ) (hks : 0 < ks) :
    deriv (fun ls ↦ ks * (xs - ls) ^ 2 / 2) ls = (-ks) * (xs - ls) := by
  have hder : HasDerivAt (fun ls ↦ ks * (xs - ls) ^ 2 / 2) _ ls :=
    ((((hasDerivAt_id' _).const_sub xs).fun_pow 2).const_mul ks).div_const 2
  rw [hder.deriv]
  ring

end ABeadDraggedThroughALiquid
